import Mathlib

/-!
# Rate control by enthalpies in CO oxidation

CO adsorbs on a surface in equilibrium. O₂ adsorbs irreversibly through a transition state, and each adsorbed O₂ rapidly gives two CO₂. Sites are occupied at random, and free energies do not depend on coverage.

In units with k = h = 1, t is the temperature. Hts, Hads, Hgas and Hoxy are the enthalpies of the transition state, adsorbed CO, gaseous CO and gaseous O₂; Sts, Sads, Sgas and Soxy are their entropies, and gts, gads, ggas and goxy their free energies H − t·S. Ks = exp(−(gads − ggas)/t) is the ratio of CO-covered to vacant sites, ths = Ks/(1 + Ks) the CO coverage, and rs the number of CO₂ molecules formed per site and time. gtest = a − b·t·ln t is a trial free energy with constants a and b. Temperature, enthalpies, entropies, a and b are taken as positive.
-/

open Real

namespace RateControlByEnthalpiesInCo

/-- For the trial free energy G = a − b·t·ln t, the derivative of −G/t with respect to temperature is (G − t·dG/dt)/t². -/
theorem gibbs_helmholtz_for_trial_free_energy (t a b gtest : ℝ) (ht : 0 < t) (ha : 0 < a) (hb : 0 < b)
    (egtest : gtest = a - b * t * log t) :
    deriv (fun t ↦ (-(a - b * t * log t)) / t) t = (gtest - t * deriv (fun t ↦ a - b * t * log t) t) / t ^ 2 := by
  subst egtest
  have hder1 : HasDerivAt (fun t ↦ (-(a - b * t * log t)) / t) _ t :=
    ((((hasDerivAt_id' _).const_mul b).fun_mul ((hasDerivAt_id' _).log (by positivity))).const_sub a).fun_neg.fun_div (hasDerivAt_id' _) (by positivity)
  have hder2 : HasDerivAt (fun t ↦ a - b * t * log t) _ t :=
    (((hasDerivAt_id' _).const_mul b).fun_mul ((hasDerivAt_id' _).log (by positivity))).const_sub a
  rw [hder1.deriv, hder2.deriv]
  ring

/-- The derivative of the rate with respect to the enthalpy of the transition state, divided by the rate and multiplied by −t, is 1. -/
theorem rate_control_of_transition_state_eq_one (t Hts Sts Hads Sads Hgas Sgas Hoxy Soxy gads ggas Ks goxy gts rs : ℝ) (ht : 0 < t)
    (hHts : 0 < Hts) (hSts : 0 < Sts) (hHads : 0 < Hads) (hSads : 0 < Sads)
    (hHgas : 0 < Hgas) (hSgas : 0 < Sgas) (hHoxy : 0 < Hoxy) (hSoxy : 0 < Soxy)
    (egads : gads = Hads - t * Sads) (eggas : ggas = Hgas - t * Sgas)
    (eKs : Ks = exp ((-(gads - ggas)) / t)) (egoxy : goxy = Hoxy - t * Soxy)
    (egts : gts = Hts - t * Sts) (ers : rs = 2 * t * exp ((-(gts - goxy)) / t) / (1 + Ks)) :
    (-t) * deriv (fun Hts ↦ 2 * t * exp ((-(Hts - t * Sts - (Hoxy - t * Soxy))) / t) / (1 + exp ((-(Hads - t * Sads - (Hgas - t * Sgas))) / t))) Hts / rs = 1 := by
  subst ers egts egoxy eKs eggas egads
  have hder : HasDerivAt (fun Hts ↦ 2 * t * exp ((-(Hts - t * Sts - (Hoxy - t * Soxy))) / t) / (1 + exp ((-(Hads - t * Sads - (Hgas - t * Sgas))) / t))) _ Hts :=
    (((((hasDerivAt_id' _).sub_const (t * Sts)).sub_const (Hoxy - t * Soxy)).fun_neg.div_const t).exp.const_mul (2 * t)).div_const (1 + exp ((-(Hads - t * Sads - (Hgas - t * Sgas))) / t))
  rw [hder.deriv]
  field_simp

/-- The derivative of the rate with respect to the enthalpy of gaseous O₂, divided by the rate and multiplied by −t, is −1. -/
theorem rate_control_of_oxygen_gas_eq_neg_one (t Hts Sts Hads Sads Hgas Sgas Hoxy Soxy gads ggas Ks goxy gts rs : ℝ) (ht : 0 < t)
    (hHts : 0 < Hts) (hSts : 0 < Sts) (hHads : 0 < Hads) (hSads : 0 < Sads)
    (hHgas : 0 < Hgas) (hSgas : 0 < Sgas) (hHoxy : 0 < Hoxy) (hSoxy : 0 < Soxy)
    (egads : gads = Hads - t * Sads) (eggas : ggas = Hgas - t * Sgas)
    (eKs : Ks = exp ((-(gads - ggas)) / t)) (egoxy : goxy = Hoxy - t * Soxy)
    (egts : gts = Hts - t * Sts) (ers : rs = 2 * t * exp ((-(gts - goxy)) / t) / (1 + Ks)) :
    (-t) * deriv (fun Hoxy ↦ 2 * t * exp ((-(Hts - t * Sts - (Hoxy - t * Soxy))) / t) / (1 + exp ((-(Hads - t * Sads - (Hgas - t * Sgas))) / t))) Hoxy / rs = -1 := by
  subst ers egts egoxy eKs eggas egads
  have hder : HasDerivAt (fun Hoxy ↦ 2 * t * exp ((-(Hts - t * Sts - (Hoxy - t * Soxy))) / t) / (1 + exp ((-(Hads - t * Sads - (Hgas - t * Sgas))) / t))) _ Hoxy :=
    (((((hasDerivAt_id' _).sub_const (t * Soxy)).const_sub (Hts - t * Sts)).fun_neg.div_const t).exp.const_mul (2 * t)).div_const (1 + exp ((-(Hads - t * Sads - (Hgas - t * Sgas))) / t))
  rw [hder.deriv]
  field_simp

/-- The derivative of the rate with respect to the enthalpy of adsorbed CO, divided by the rate and multiplied by −t, is minus the CO coverage. -/
theorem rate_control_of_adsorbed_co_eq_neg_coverage (t Hts Sts Hads Sads Hgas Sgas Hoxy Soxy gads ggas Ks goxy gts rs ths : ℝ) (ht : 0 < t)
    (hHts : 0 < Hts) (hSts : 0 < Sts) (hHads : 0 < Hads) (hSads : 0 < Sads)
    (hHgas : 0 < Hgas) (hSgas : 0 < Sgas) (hHoxy : 0 < Hoxy) (hSoxy : 0 < Soxy)
    (egads : gads = Hads - t * Sads) (eggas : ggas = Hgas - t * Sgas)
    (eKs : Ks = exp ((-(gads - ggas)) / t)) (egoxy : goxy = Hoxy - t * Soxy)
    (egts : gts = Hts - t * Sts) (ers : rs = 2 * t * exp ((-(gts - goxy)) / t) / (1 + Ks))
    (eths : ths = Ks / (1 + Ks)) :
    (-t) * deriv (fun Hads ↦ 2 * t * exp ((-(Hts - t * Sts - (Hoxy - t * Soxy))) / t) / (1 + exp ((-(Hads - t * Sads - (Hgas - t * Sgas))) / t))) Hads / rs = -ths := by
  subst eths ers egts egoxy eKs eggas egads
  have hder : HasDerivAt (fun Hads ↦ 2 * t * exp ((-(Hts - t * Sts - (Hoxy - t * Soxy))) / t) / (1 + exp ((-(Hads - t * Sads - (Hgas - t * Sgas))) / t))) _ Hads :=
    (hasDerivAt_const _ (2 * t * exp ((-(Hts - t * Sts - (Hoxy - t * Soxy))) / t))).fun_div (((((hasDerivAt_id' _).sub_const (t * Sads)).sub_const (Hgas - t * Sgas)).fun_neg.div_const t).exp.const_add 1) (by positivity)
  rw [hder.deriv]
  field_simp
  ring

/-- The derivative of the rate with respect to the enthalpy of gaseous CO, divided by the rate and multiplied by −t, is the CO coverage. -/
theorem rate_control_of_co_gas_eq_coverage (t Hts Sts Hads Sads Hgas Sgas Hoxy Soxy gads ggas Ks goxy gts rs ths : ℝ) (ht : 0 < t)
    (hHts : 0 < Hts) (hSts : 0 < Sts) (hHads : 0 < Hads) (hSads : 0 < Sads)
    (hHgas : 0 < Hgas) (hSgas : 0 < Sgas) (hHoxy : 0 < Hoxy) (hSoxy : 0 < Soxy)
    (egads : gads = Hads - t * Sads) (eggas : ggas = Hgas - t * Sgas)
    (eKs : Ks = exp ((-(gads - ggas)) / t)) (egoxy : goxy = Hoxy - t * Soxy)
    (egts : gts = Hts - t * Sts) (ers : rs = 2 * t * exp ((-(gts - goxy)) / t) / (1 + Ks))
    (eths : ths = Ks / (1 + Ks)) :
    (-t) * deriv (fun Hgas ↦ 2 * t * exp ((-(Hts - t * Sts - (Hoxy - t * Soxy))) / t) / (1 + exp ((-(Hads - t * Sads - (Hgas - t * Sgas))) / t))) Hgas / rs = ths := by
  subst eths ers egts egoxy eKs eggas egads
  have hder : HasDerivAt (fun Hgas ↦ 2 * t * exp ((-(Hts - t * Sts - (Hoxy - t * Soxy))) / t) / (1 + exp ((-(Hads - t * Sads - (Hgas - t * Sgas))) / t))) _ Hgas :=
    (hasDerivAt_const _ (2 * t * exp ((-(Hts - t * Sts - (Hoxy - t * Soxy))) / t))).fun_div (((((hasDerivAt_id' _).sub_const (t * Sgas)).const_sub (Hads - t * Sads)).fun_neg.div_const t).exp.const_add 1) (by positivity)
  rw [hder.deriv]
  field_simp
  ring

end RateControlByEnthalpiesInCo
